import Mathlib

/-!
# The ZORA kinetic factor of a point nucleus and the potential inside a uniformly charged nucleus

In the zeroth-order regular approximation (ZORA) to the Dirac equation, an electron with potential energy V has the kinetic operator σ·p K σ·p, with Pauli matrices σ, momentum p and kinetic factor K = c²/(2c² − V). Hartree atomic units are used. In the theorems, cs is the speed of light c, Zs is the nuclear charge and r is the distance from the nucleus. Ks is the factor K for a point nucleus, V = −Zs/r, so that Ks = cs²/(2cs² + Zs/r).

Alternatively, the nucleus is modelled as a uniformly charged sphere of radius b. Then x is the distance from its centre divided by b, so x·b is the distance itself. Inside the sphere (x ≤ 1) the potential energy is taken as given: −Zs(3 − x²)/(2b). The quantities r, Zs, cs, x and b are positive.
-/

open Real

namespace TheZoraKineticFactorOfA

/-- For a point nucleus, the ZORA kinetic factor equals r/(2(r + r_c)), where r_c is the length Zs/(2cs²). -/
theorem zora_kinetic_factor_point_nucleus (r Zs cs Ks : ℝ) (hr : 0 < r) (hZs : 0 < Zs) (hcs : 0 < cs)
    (eKs : Ks = cs ^ 2 / (2 * cs ^ 2 + Zs / r)) :
    Ks = r / (2 * (r + Zs / (2 * cs ^ 2))) := by
  subst eKs
  field_simp

/-- For a point nucleus, the reciprocal of the ZORA kinetic factor equals 2 + Zs/(cs²·r). -/
theorem reciprocal_zora_kinetic_factor_point_nucleus (r Zs cs Ks : ℝ) (hr : 0 < r) (hZs : 0 < Zs) (hcs : 0 < cs)
    (eKs : Ks = cs ^ 2 / (2 * cs ^ 2 + Zs / r)) :
    1 / Ks = 2 + Zs / (cs ^ 2 * r) := by
  subst eKs
  field_simp

/-- The expression for the potential energy inside a uniformly charged sphere, minus the point-nucleus potential energy −Zs/(x·b) at the same distance, factorizes as (Zs/(2·x·b))·(1 − x)²·(2 + x). -/
theorem uniform_sphere_minus_point_potential_factorization (x b Zs : ℝ) (hx : 0 < x) (hb : 0 < b) (hZs : 0 < Zs) :
    (-Zs) * (3 - x ^ 2) / (2 * b) + Zs / (x * b) = Zs / (2 * x * b) * (1 - x) ^ 2 * (2 + x) := by
  field_simp
  ring

end TheZoraKineticFactorOfA
